import Mathlib

/-!
# Latent and sensible heat in the pull rate of a crystal

A long crystal of radius Rs is pulled from a flat interface with its melt. It has conductivity ks, density rs, specific heat cs, latent heat Ls per unit mass and thermal diffusivity kap. Its side loses heat to the surroundings with coefficient hs, and th is the melting temperature minus the temperature of the surroundings. In a stationary crystal the temperature excess over the surroundings decays along the length at the rate bs, so the flux conducted in at the interface is ks·bs·th. The ratio of sensible to latent heat is Ss = cs·th/Ls.

Two pull rates, both without heat supply from the melt, are given by their formulas. vm is the maximum rate when the moving crystal releases its sensible heat along its length. vw comes from a faulty balance that uses the stationary flux and releases the sensible heat at the interface.
-/

open Real

namespace LatentAndSensibleHeatInThe

/-- At the pull rate vw, the flux conducted into a stationary crystal exceeds the latent heat flux by rs·cs·vw·th, the sensible heat flux. -/
theorem stationary_flux_sub_latent_flux_eq_sensible_flux (ks rs cs Ls hs Rs th bs Ss kap vw : ℝ) (hks : 0 < ks) (hrs : 0 < rs) (hcs : 0 < cs)
    (hLs : 0 < Ls) (hhs : 0 < hs) (hRs : 0 < Rs) (hth : 0 < th)
    (ebs : bs = √(2 * hs / (ks * Rs))) (eSs : Ss = cs * th / Ls)
    (ekap : kap = ks / (rs * cs)) (evw : vw = kap * bs * Ss / (1 + Ss)) :
    ks * bs * th - rs * Ls * vw = rs * cs * vw * th := by
  subst evw ekap eSs ebs
  field_simp
  ring

/-- At the pull rate vw, the difference between the stationary conducted flux and the latent heat flux is a fraction Ss/(1 + Ss) of the conducted flux. -/
theorem flux_mismatch_fraction_of_stationary_flux (ks rs cs Ls hs Rs th Ss bs kap vw : ℝ) (hks : 0 < ks) (hrs : 0 < rs) (hcs : 0 < cs)
    (hLs : 0 < Ls) (hhs : 0 < hs) (hRs : 0 < Rs) (hth : 0 < th) (eSs : Ss = cs * th / Ls)
    (ebs : bs = √(2 * hs / (ks * Rs))) (ekap : kap = ks / (rs * cs))
    (evw : vw = kap * bs * Ss / (1 + Ss)) :
    (ks * bs * th - rs * Ls * vw) / (ks * bs * th) = Ss / (1 + Ss) := by
  subst evw ekap ebs eSs
  field_simp
  ring

/-- The pull rate at which the latent heat flux alone equals the stationary conducted flux is √(1 + Ss) times vm. -/
theorem latent_only_stationary_rate_eq_max_rate_mul_sqrt (ks rs cs Ls hs Rs th Ss bs kap vm : ℝ) (hks : 0 < ks) (hrs : 0 < rs) (hcs : 0 < cs)
    (hLs : 0 < Ls) (hhs : 0 < hs) (hRs : 0 < Rs) (hth : 0 < th) (eSs : Ss = cs * th / Ls)
    (ebs : bs = √(2 * hs / (ks * Rs))) (ekap : kap = ks / (rs * cs))
    (evm : vm = kap * bs * Ss / √(1 + Ss)) :
    ks * bs * th / (rs * Ls) = vm * √(1 + Ss) := by
  subst evm ekap ebs eSs
  field_simp

end LatentAndSensibleHeatInThe
